import Mathlib

/-!
# Burial of amide ligands in zirconia grown in pulses

Zirconia is grown from Zr(NMe₂)₄ and water in cycles of a metal pulse followed by a water pulse. Each metal pulse buries a fraction b of the exposed dimethylamido ligands left from the previous cycle and adds n new exposed ligands per unit area. Buried ligands stay in the film.

In the first theorem, every water pulse leaves a fraction f of the exposed ligands in place and removes the rest. In the second, f is the fraction of new ligands that survive their first water pulse, and these survivors resist all later ones. There, fp is the surviving fraction of all exposed ligands, old and new together, in a steady-state water pulse. The steady burial per cycle and unit area is taken as b·fp·n/(1 − fp·(1 − b)).
-/

open Real

namespace BurialOfAmideLigandsInZirconia

/-- The fraction of old exposed ligands lost in one cycle, 1 − f(1 − b), minus the fraction b that is buried, equals the fraction (1 − f)(1 − b) that escapes burial and is then removed by water. -/
theorem cycle_loss_sub_burial_eq_water_removal (b f : ℝ) (hb : 0 < b) (hf : 0 < f) :
    1 - f * (1 - b) - b = (1 - f) * (1 - b) := by
  ring

/-- If the pooled surviving fraction is fp = f/(b + f(1 − b)), the expression for the steady burial per cycle equals f·n, the density of new ligands that survive their first water pulse. -/
theorem steady_burial_of_pooled_survival_fraction (b f n fp : ℝ) (hb : 0 < b) (hf : 0 < f) (hn : 0 < n) (hne : b + f * (1 - b) ≠ 0)
    (hne1 : 1 - fp * (1 - b) ≠ 0) (efp : fp = f / (b + f * (1 - b))) :
    b * fp * n / (1 - fp * (1 - b)) = f * n := by
  subst efp
  grind

end BurialOfAmideLigandsInZirconia
